import Mathlib

/-!
# Unimolecular Adduct Decay in a Flow Reactor: Conversion and Pressure Dependence

The adduct (CH₃)₃Ga:NH₃ eliminates methane irreversibly in an ideal gas in steady plug flow, at uniform temperature and pressure. X is the fraction of the adduct feed that has reacted, and y is the mole fraction of adduct at the inlet.

In the Lindemann mechanism, collisions with any gas molecule activate the adduct (rate coefficient k1) and deactivate it (k3), and the activated adduct decays with rate coefficient k2. M is the total molar concentration of the gas. With the activated adduct dilute and in steady state, the unimolecular rate coefficient is k1·k2·M/(k3·M + k2). At fixed molar feeds, temperature and reactor volume, M is proportional to pressure and the residence time based on the inlet flow is proportional to M, so a small fractional loss is proportional to this coefficient times M.
-/

open Real

namespace UnimolecularAdductDecayInAFlow

/-- The derivative of −(1 + y) ln(1 − X) − yX with respect to X is (1 + yX)/(1 − X), the ratio of the decay rate at the inlet to the decay rate at reacted fraction X. -/
theorem deriv_integrated_plug_flow_balance (y X : ℝ) (hy : 0 < y) (hX : 0 < X) (hne : 1 - X ≠ 0) :
    deriv (fun X ↦ (-(1 + y)) * log (1 - X) - y * X) X = (1 + y * X) / (1 - X) := by
  have hder : HasDerivAt (fun X ↦ (-(1 + y)) * log (1 - X) - y * X) _ X :=
    ((((hasDerivAt_id' _).const_sub 1).log hne).const_mul (-(1 + y))).fun_sub ((hasDerivAt_id' _).const_mul y)
  rw [hder.deriv]
  field_simp
  ring

/-- The Lindemann rate coefficient times M, to which the small loss is proportional, has the logarithmic derivative 1 + (k2/k3)/(M + k2/k3) with respect to ln M. -/
theorem lindemann_small_loss_local_exponent (M k1 k2 k3 : ℝ) (hM : 0 < M) (hk1 : 0 < k1) (hk2 : 0 < k2) (hk3 : 0 < k3) :
    M * deriv (fun M ↦ log (k1 * k2 * M / (k3 * M + k2) * M)) M = 1 + k2 / k3 / (M + k2 / k3) := by
  have hder : HasDerivAt (fun M ↦ log (k1 * k2 * M / (k3 * M + k2) * M)) _ M :=
    ((((hasDerivAt_id' _).const_mul (k1 * k2)).fun_div (((hasDerivAt_id' _).const_mul k3).add_const k2) (by positivity)).fun_mul (hasDerivAt_id' _)).log (by positivity)
  rw [hder.deriv]
  field_simp
  ring

end UnimolecularAdductDecayInAFlow
